import Mathlib

/-!
# Read margins of a magnetic tunnel junction array with proportional resistance spread

A magnetic tunnel junction stores one bit in its parallel or antiparallel state. Over the cells of an array, the resistance in each state is Gaussian, with a standard deviation proportional to its mean. Each cell is read by comparison with one fixed reference resistance: above it as antiparallel, below it as parallel. The margin of a state is the distance from its mean resistance to the reference, counted in standard deviations of that state and positive when the mean lies on the correct side.

P and PA are the mean resistances of the parallel and antiparallel states, t = (PA − P)/P is the tunnel magnetoresistance ratio, and w is the standard deviation divided by the mean, equal in both states. Rh is the harmonic mean of P and PA, q is a required margin, and x is the reference resistance divided by P.
-/

open Real

namespace ReadMarginsOfAMagneticTunnel

/-- With the harmonic mean of the two mean resistances as reference, the margin of the parallel state is t/(w(2 + t)). -/
theorem parallel_margin_at_harmonic_mean (P t w PA Rh : ℝ) (hP : 0 < P) (ht : 0 < t) (hw : 0 < w) (ePA : PA = P * (1 + t))
    (eRh : Rh = 2 * P * PA / (P + PA)) :
    (Rh - P) / (w * P) = t / (w * (2 + t)) := by
  subst eRh ePA
  field_simp
  ring

/-- With the harmonic mean of the two mean resistances as reference, the margin of the antiparallel state is t/(w(2 + t)). -/
theorem antiparallel_margin_at_harmonic_mean (P t w PA Rh : ℝ) (hP : 0 < P) (ht : 0 < t) (hw : 0 < w) (ePA : PA = P * (1 + t))
    (eRh : Rh = 2 * P * PA / (P + PA)) :
    (PA - Rh) / (w * PA) = t / (w * (2 + t)) := by
  subst eRh ePA
  field_simp
  ring

/-- The derivative of the harmonic-mean margin t/(w(2 + t)) with respect to the magnetoresistance ratio t, at fixed relative spread w, is 2/(w(2 + t)²). -/
theorem deriv_harmonic_mean_margin_wrt_tmr (t w : ℝ) (ht : 0 < t) (hw : 0 < w) :
    deriv (fun t ↦ t / (w * (2 + t))) t = 2 / (w * (2 + t) ^ 2) := by
  have hder : HasDerivAt (fun t ↦ t / (w * (2 + t))) _ t :=
    (hasDerivAt_id' _).fun_div (((hasDerivAt_id' _).const_add 2).const_mul w) (by positivity)
  rw [hder.deriv]
  field_simp
  ring

/-- Inserting the magnetoresistance ratio 2qw/(1 − qw) into the harmonic-mean margin t/(w(2 + t)) gives the required margin q. -/
theorem harmonic_mean_margin_at_required_tmr (w q : ℝ) (hw : 0 < w) (hq : 0 < q) (hne : w * (2 + 2 * q * w / (1 - q * w)) ≠ 0)
    (hne1 : 1 - q * w ≠ 0) :
    2 * q * w / (1 - q * w) / (w * (2 + 2 * q * w / (1 - q * w))) = q := by
  field_simp
  ring

/-- With the arithmetic mean of the two mean resistances as reference, the margin of the parallel state is t/(2w). -/
theorem parallel_margin_at_arithmetic_mean (P t w PA : ℝ) (hP : 0 < P) (ht : 0 < t) (hw : 0 < w) (ePA : PA = P * (1 + t)) :
    ((P + PA) / 2 - P) / (w * P) = t / (2 * w) := by
  subst ePA
  field_simp
  ring

/-- With the arithmetic mean of the two mean resistances as reference, the margin of the antiparallel state is t/(2w(1 + t)). -/
theorem antiparallel_margin_at_arithmetic_mean (P t w PA : ℝ) (hP : 0 < P) (ht : 0 < t) (hw : 0 < w) (ePA : PA = P * (1 + t)) :
    (PA - (P + PA) / 2) / (w * PA) = t / (2 * w * (1 + t)) := by
  subst ePA
  field_simp
  ring

/-- For a reference resistance of x times the mean parallel resistance, the squared parallel margin minus the squared antiparallel margin equals (x/w²)(1 − 1/(1 + t))(x(1 + 1/(1 + t)) − 2). -/
theorem sq_parallel_margin_sub_sq_antiparallel_margin (t w x : ℝ) (ht : 0 < t) (hw : 0 < w) (hx : 0 < x) :
    ((x - 1) / w) ^ 2 - ((1 - x / (1 + t)) / w) ^ 2 = x / w ^ 2 * (1 - 1 / (1 + t)) * (x * (1 + 1 / (1 + t)) - 2) := by
  ring

end ReadMarginsOfAMagneticTunnel
